import Mathlib

/-!
# Avalanche photodiode noise: optimum gain and calibration of the primary current

An avalanche photodiode multiplies a primary current I to a mean current J, with gain Mv = J/I. The premises are single-carrier injection, Poisson arrivals, no dark current, local ionization, and flat, uncorrelated amplifier noise of bias-independent density Sₐ. The constant kv is the ionization coefficient of the opposite carrier divided by that of the injected carrier. McIntyre's excess noise factor, taken as given, is F(M) = kv·M + (1 − kv)(2 − 1/M), and Fv = F(Mv). The one-sided diode noise density is 2qI·Mv²·Fv, with q the elementary charge. With gv = Sₐ/(qI), the total noise referred to the primary current, in units of qI, is N = 2Fv + gv/Mv². For calibration errors, tv is the assumed primary current divided by I; at fixed J the inferred gain is Mv/tv. Mv, kv and tv are positive.
-/

open Real

namespace AvalanchePhotodiodeNoiseOptimumGainAnd

/-- If the gain satisfies gv = kv·Mv³ + (1 − kv)·Mv, the condition for optimum gain, the total noise N equals 3·kv·Mv + (1 − kv)(4 − 1/Mv). -/
theorem total_noise_under_optimum_gain_condition (Mv kv gv : ℝ) (hMv : 0 < Mv) (hkv : 0 < kv) (egv : gv = kv * Mv ^ 3 + (1 - kv) * Mv) :
    2 * (kv * Mv + (1 - kv) * (2 - 1 / Mv)) + gv / Mv ^ 2 = 3 * kv * Mv + (1 - kv) * (4 - 1 / Mv) := by
  subst egv
  field_simp
  ring

/-- With McIntyre's excess noise factor, the mean square gain Mv²·Fv equals 2Mv² − Mv plus the ionization ratio kv times Mv(Mv − 1)². -/
theorem mean_square_gain_linear_in_ionization_ratio (Mv kv Fv : ℝ) (hMv : 0 < Mv) (hkv : 0 < kv)
    (eFv : Fv = kv * Mv + (1 - kv) * (2 - 1 / Mv)) :
    Mv ^ 2 * Fv = 2 * Mv ^ 2 - Mv + kv * Mv * (Mv - 1) ^ 2 := by
  subst eFv
  field_simp
  ring

/-- For an assumed primary current tv·I and fixed multiplied current J, the model's diode noise density in units of qI, 2·tv·(Mv/tv)²·F(Mv/tv), equals 2[2Mv²/tv − Mv + kv·Mv(Mv/tv − 1)²]. -/
theorem diode_noise_with_rescaled_primary_current (Mv tv kv : ℝ) (hMv : 0 < Mv) (htv : 0 < tv) (hkv : 0 < kv) :
    2 * tv * (Mv / tv) ^ 2 * (kv * Mv / tv + (1 - kv) * (2 - tv / Mv)) = 2 * (2 * Mv ^ 2 / tv - Mv + kv * Mv * (Mv / tv - 1) ^ 2) := by
  field_simp
  ring

/-- At fixed multiplied current and ionization ratio, the derivative of the model's diode noise density, in units of qI, with respect to the calibration factor tv is −4Mv²[1 + kv(Mv − 1)] at tv = 1. -/
theorem diode_noise_derivative_wrt_calibration_factor (Mv kv : ℝ) (hMv : 0 < Mv) (hkv : 0 < kv) :
    deriv (fun tv ↦ 2 * (2 * Mv ^ 2 / tv - Mv + kv * Mv * (Mv / tv - 1) ^ 2)) 1 = (-4) * Mv ^ 2 * (1 + kv * (Mv - 1)) := by
  have hder : HasDerivAt (fun tv ↦ 2 * (2 * Mv ^ 2 / tv - Mv + kv * Mv * (Mv / tv - 1) ^ 2)) _ 1 :=
    ((((hasDerivAt_const _ (2 * Mv ^ 2)).fun_div (hasDerivAt_id' _) (by positivity)).sub_const Mv).fun_add (((((hasDerivAt_const _ Mv).fun_div (hasDerivAt_id' _) (by positivity)).sub_const 1).fun_pow 2).const_mul (kv * Mv))).const_mul 2
  rw [hder.deriv]
  ring

end AvalanchePhotodiodeNoiseOptimumGainAnd
